import Mathlib

/-!
# Selective pulses on a quadrupolar spin: ladder elements, triple-quantum splitting and central-line angle

A half-integer spin I = sp, with magnetic quantum number m = mm, is driven under the rotating-frame Hamiltonian H = A·Iz² + ω₁·Ix (ħ = 1, first-order quadrupole interaction, carrier on the central line, no relaxation). Its ladder elements are cₘ = √(I(I+1) − m(m+1)). Here w = ω₁ is the drive amplitude, q = 2A is the innermost satellite's offset, and k0 and k1 are cₘ for m = −1/2 and m = 1/2. Weak drive, (I + 1/2)ω₁/2 ≪ A, is assumed. For I ≥ 3/2, perturbation theory then splits the states (|3/2⟩ ± |−3/2⟩)/√2 through the third-order shifts ±(k1·w/2)²(k0·w/2)/q²; this splitting is the triple-quantum nutation rate. The central line nutates at (I + 1/2)ω₁, which is 5ω₁ for I = 9/2. The real number n is the pulse length in units of the non-selective 90° length π/(2ω₁).
-/

open Real

namespace SelectivePulsesOnAQuadrupolarSpin

/-- For positive I and m, the squared ladder element I(I+1) − m(m+1) equals (I + 1/2)² − (m + 1/2)². -/
theorem ladder_element_sq_eq_difference_of_squares (sp mm : ℝ) (hsp : 0 < sp) (hmm : 0 < mm) :
    sp * (sp + 1) - mm * (mm + 1) = (sp + 1 / 2) ^ 2 - (mm + 1 / 2) ^ 2 := by
  ring

/-- Twice the third-order shift (k1·w/2)²(k0·w/2)/q², which is the leading-order triple-quantum splitting, equals k1²·k0·w³/(4q²). -/
theorem triple_quantum_splitting_from_third_order_shifts (w q k0 k1 : ℝ) (hw : 0 < w) (hq : 0 < q) (hk0 : 0 < k0) (hk1 : 0 < k1) :
    2 * (k1 * w / 2) ^ 2 * (k0 * w / 2) / q ^ 2 = k1 ^ 2 * k0 * w ^ 3 / (4 * q ^ 2) := by
  ring

/-- For a pulse of n non-selective 90° lengths, the central-line angle 5nπ/2 of a spin 9/2 exceeds the non-selective angle nπ/2 by 2πn. -/
theorem spin_nine_halves_excess_angle_eq_two_pi_n (n : ℝ) :
    5 * n * π / 2 - n * π / 2 = 2 * π * n := by
  ring

end SelectivePulsesOnAQuadrupolarSpin
